import Mathlib

/-!
# Mean reaction time when a fast reversible step is slowed in kinetic Monte Carlo

A surface site reacts by A ⇌ B → P: a ligand turns toward a hydroxyl group, then either turns back or eliminates HCl irreversibly. Each step is a first-order Markov process with a constant positive rate, and the site starts in A. The rates are x1 for A→B, xm for B→A and x2 for B→P; t is time. To save events in kinetic Monte Carlo, both exchange rates are divided by the factor a, giving x1/a and xm/a, while x2 is unchanged. Without elimination, the equilibrium fraction in B is f = x1/(x1+xm). In the scaled model, the mean times τA and τB to reach P from A and from B obey τA = a/x1 + τB and τB = 1/(xm/a+x2) + [(xm/a)/(xm/a+x2)]·τA.
-/

open Real

namespace MeanReactionTimeWhenAFast

/-- The wrong estimate a/x1 + 1/x2 of the mean reaction time, which neglects the time spent after returns to A, changes relative to its value at a = 1 by (a − 1)/(1 + x1/x2). -/
theorem relative_error_estimate_neglecting_returns (x1 x2 a : ℝ) (hx1 : 0 < x1) (hx2 : 0 < x2) (ha : 0 < a) :
    (a / x1 + 1 / x2) / (1 / x1 + 1 / x2) - 1 = (a - 1) / (1 + x1 / x2) := by
  field_simp
  ring

/-- The discriminant of λ² − (x1 + xm + x2)λ + x1·x2, whose roots are the decay rates of the unscaled model, equals (x1 − x2)² + xm² + 2·xm·(x1 + x2). -/
theorem decay_rate_discriminant_eq (x1 xm x2 : ℝ) (hx1 : 0 < x1) (hxm : 0 < xm) (hx2 : 0 < x2) :
    (x1 + xm + x2) ^ 2 - 4 * x1 * x2 = (x1 - x2) ^ 2 + xm ^ 2 + 2 * xm * (x1 + x2) := by
  ring

/-- For t > 0, the function p(t) = f·(1 − exp(−(x1 + xm)·t)) satisfies dp/dt = x1 − (x1 + xm)·p, the rate equation for the probability of B under unscaled exchange without elimination. -/
theorem exchange_relaxation_satisfies_rate_equation (x1 xm t : ℝ) (hx1 : 0 < x1) (hxm : 0 < xm) (ht : 0 < t) :
    deriv (fun t ↦ x1 / (x1 + xm) * (1 - exp ((-(x1 + xm)) * t))) t = x1 - (x1 + xm) * (x1 / (x1 + xm)) * (1 - exp ((-(x1 + xm)) * t)) := by
  have hder : HasDerivAt (fun t ↦ x1 / (x1 + xm) * (1 - exp ((-(x1 + xm)) * t))) _ t :=
    (((hasDerivAt_id' _).const_mul (-(x1 + xm))).exp.const_sub 1).const_mul (x1 / (x1 + xm))
  rw [hder.deriv]
  field_simp
  ring

end MeanReactionTimeWhenAFast
